import Mathlib

/-!
# Indium diffusion in InGaAs as a regular solution: the sign of the interaction term

In InGaAs, In and Ga mix on the group III sublattice as a regular solution at uniform temperature, without strain or gradient energies. y is the In site fraction, th is kB T, and gI is the free energy per group III site of the pure In component. The mixing energy per site is W y(1−y), with W > 0 for clustering. This gives the In chemical potential μ = gI + th ln y + W(1−y)². Reversing the sign of the interaction term by mistake gives −W(1−y)² instead, and Dw is the diffusivity that follows from it.

The In flux is −M C dμ/dx, where M is the mobility, C = Ns y the In concentration and Ns the number of group III sites per volume. M th is the tracer diffusivity. x is position in units of a fixed length, and p is the In site fraction at x.
-/

open Real

namespace IndiumDiffusionInIngaasAsA

/-- With the sign of the interaction term reversed, the In chemical potential has the derivative kB T/y + 2W(1−y) with respect to the In fraction. -/
theorem deriv_chemical_potential_reversed_sign (y th W gI : ℝ) (hy : 0 < y) (hth : 0 < th) (hW : 0 < W) (hgI : 0 < gI) :
    deriv (fun y ↦ gI + th * log y - W * (1 - y) ^ 2) y = th / y + 2 * W * (1 - y) := by
  have hder : HasDerivAt (fun y ↦ gI + th * log y - W * (1 - y) ^ 2) _ y :=
    ((((hasDerivAt_id' _).log (by positivity)).const_mul th).const_add gI).fun_sub ((((hasDerivAt_id' _).const_sub 1).fun_pow 2).const_mul W)
  rw [hder.deriv]
  ring

/-- With the sign of the interaction term reversed, M y dμ/dy equals the tracer diffusivity times 1 + 2W y(1−y)/(kB T). -/
theorem diffusivity_from_reversed_sign_potential (y th W M gI Dw : ℝ) (hy : 0 < y) (hth : 0 < th) (hW : 0 < W) (hM : 0 < M) (hgI : 0 < gI)
    (eDw : Dw = M * th * (1 + 2 * W * y * (1 - y) / th)) :
    M * y * deriv (fun y ↦ gI + th * log y - W * (1 - y) ^ 2) y = Dw := by
  subst eDw
  have hder : HasDerivAt (fun y ↦ gI + th * log y - W * (1 - y) ^ 2) _ y :=
    ((((hasDerivAt_id' _).log (by positivity)).const_mul th).const_add gI).fun_sub ((((hasDerivAt_id' _).const_sub 1).fun_pow 2).const_mul W)
  rw [hder.deriv]
  field_simp
  ring

/-- At y = 1/2 and W = 4 kB T, the diffusivity formula with the reversed sign gives three times the tracer diffusivity. -/
theorem reversed_sign_diffusivity_at_half_filling (th M : ℝ) (hth : 0 < th) (hM : 0 < M) :
    M * th * (1 + 2 * (4 * th) * (1 / 2) * (1 - 1 / 2) / th) = 3 * M * th := by
  field_simp
  ring

/-- With the correct sign of the interaction term, the In chemical potential has the derivative kB T/y − 2W(1−y) with respect to the In fraction. -/
theorem deriv_chemical_potential_regular_solution (y th W gI : ℝ) (hy : 0 < y) (hth : 0 < th) (hW : 0 < W) (hgI : 0 < gI) :
    deriv (fun y ↦ gI + th * log y + W * (1 - y) ^ 2) y = th / y - 2 * W * (1 - y) := by
  have hder : HasDerivAt (fun y ↦ gI + th * log y + W * (1 - y) ^ 2) _ y :=
    ((((hasDerivAt_id' _).log (by positivity)).const_mul th).const_add gI).fun_add ((((hasDerivAt_id' _).const_sub 1).fun_pow 2).const_mul W)
  rw [hder.deriv]
  ring

/-- For the In profile y = 1/(1 + eˣ), the flux −M C dμ/dx equals −D dC/dx, where D is the tracer diffusivity times 1 − 2W y(1−y)/(kB T). -/
theorem flux_eq_neg_diffusivity_mul_gradient_for_logistic_profile (th W M Ns gI x p : ℝ) (hth : 0 < th) (hW : 0 < W) (hM : 0 < M) (hNs : 0 < Ns)
    (hgI : 0 < gI) (ep : p = 1 / (1 + exp x)) :
    (-M) * Ns * p * deriv (fun x ↦ gI + th * log (1 / (1 + exp x)) + W * (1 - 1 / (1 + exp x)) ^ 2) x = (-(M * th * (1 - 2 * W * p * (1 - p) / th))) * deriv (fun x ↦ Ns * (1 / (1 + exp x))) x := by
  subst ep
  have hder1 : HasDerivAt (fun x ↦ gI + th * log (1 / (1 + exp x)) + W * (1 - 1 / (1 + exp x)) ^ 2) _ x :=
    (((((hasDerivAt_const _ 1).fun_div ((hasDerivAt_id' _).exp.const_add 1) (by positivity)).log (by positivity)).const_mul th).const_add gI).fun_add (((((hasDerivAt_const _ 1).fun_div ((hasDerivAt_id' _).exp.const_add 1) (by positivity)).const_sub 1).fun_pow 2).const_mul W)
  have hder2 : HasDerivAt (fun x ↦ Ns * (1 / (1 + exp x))) _ x :=
    ((hasDerivAt_const _ 1).fun_div ((hasDerivAt_id' _).exp.const_add 1) (by positivity)).const_mul Ns
  rw [hder1.deriv, hder2.deriv]
  grind

/-- At y = 1/2 and W = 4 kB T, the correct diffusivity formula gives minus the tracer diffusivity. -/
theorem correct_diffusivity_at_half_filling (th M : ℝ) (hth : 0 < th) (hM : 0 < M) :
    M * th * (1 - 2 * (4 * th) * (1 / 2) * (1 - 1 / 2) / th) = (-M) * th := by
  field_simp
  ring

end IndiumDiffusionInIngaasAsA
